import Mathlib

/-!
# Even non-decaying solutions at a heavy mass defect in a harmonic chain

Atoms of mass M form an infinite chain with equal harmonic springs K between neighbours. The atom at n = 0 has the mass M(1 + ep) instead, so ep is its excess mass divided by M. The displacements are taken as u_n = A·sb^|n| with a harmonic time factor of frequency ω, where sb is the ratio of an atom's displacement to that of its neighbour one step nearer the defect. The equation of motion of the host atoms then gives Mω²/K = 2 − sb − 1/sb = −(1 − sb)²/sb. The top of the band of travelling waves is ωm = 2√(K/M). The theorems assume ep > 0 and ep ≠ 1, a heavier defect atom. There |sb| > 1, so the displacements grow away from the defect and the solution is not a bound mode.
-/

open Real

namespace EvenNonDecayingSolutionsAtA

/-- For a heavier defect atom, the ratio sb = −(1 + ep)/(1 − ep) satisfies the equation of motion of that atom, with ω² taken from the equation of the host atoms. -/
theorem growing_solution_satisfies_defect_equation (ep sb : ℝ) (hep : 0 < ep) (hne : 1 - ep ≠ 0) (hne1 : sb ≠ 0)
    (esb : sb = (-(1 + ep)) / (1 - ep)) :
    (1 + ep) * (2 - sb - 1 / sb) = 2 - 2 * sb := by
  subst esb
  field_simp
  ring

/-- For a heavier defect atom and sb = −(1 + ep)/(1 − ep), the expression −(1 − sb)²/(4·sb) for ω²/ωm² equals 1/(1 − ep²). -/
theorem growing_solution_frequency_sq_ratio (ep sb : ℝ) (hep : 0 < ep) (hne : 1 - ep ≠ 0) (hne1 : 4 * sb ≠ 0) (hne2 : 1 - ep ^ 2 ≠ 0)
    (esb : sb = (-(1 + ep)) / (1 - ep)) :
    (-(1 - sb) ^ 2) / (4 * sb) = 1 / (1 - ep ^ 2) := by
  subst esb
  field_simp
  ring

end EvenNonDecayingSolutionsAtA
